import Mathlib

/-!
# Line shift of a grating image caused by coma

A lens of numerical aperture ns images a symmetric grating of pitch ps under coherent on-axis light of vacuum wavelength ls. The field is scalar, at best focus, with lines along y. The aberration is fringe coma, W = cs·ls·(3ρ³ − 2ρ)·cos θ, where cs is the coefficient in waves, ρ is the pupil radius (1 at the rim) and θ = 0 points along +x. The pupil multiplies each diffraction order by exp(2πiW/ls). Orders ±1 cross it at radius rs = ls/(ps·ns); for 1/2 < rs < 1 only orders 0 and ±1 pass. Order 0 is unchanged and orders ±1 acquire phases ±φ, with φ = 2π·cs·(3rs³ − 2rs). The theorems take as given that such phases move the lines along x by −ps·φ/(2π). The symbol ds denotes the line shift −cs·ls·(3rs² − 2)/ns. The quantities ps, ls, ns and cs are positive.
-/

open Real

namespace LineShiftOfAGratingImage

/-- If the coefficient in waves is mistakenly divided by the wavelength again, giving the "phase" φ = (2π/ls)·cs·(3rs³ − 2rs), then −ps·φ/(2π) equals −cs·(3rs² − 2)/ns, which lacks the factor ls of the line shift. -/
theorem shift_from_wrong_phase_lacks_wavelength_factor (ps ls ns cs rs : ℝ) (hps : 0 < ps) (hls : 0 < ls) (hns : 0 < ns) (hcs : 0 < cs)
    (ers : rs = ls / (ps * ns)) :
    (-ps) * (2 * π / ls * cs * (3 * rs ^ 3 - 2 * rs)) / (2 * π) = (-cs) * (3 * rs ^ 2 - 2) / ns := by
  subst ers
  field_simp

/-- With the coma phase φ = 2π·cs·(3rs³ − 2rs) and rs = ls/(ps·ns), the displacement −ps·φ/(2π) equals ds = −cs·ls·(3rs² − 2)/ns. -/
theorem line_shift_from_coma_phase (ps ls ns cs rs ds : ℝ) (hps : 0 < ps) (hls : 0 < ls) (hns : 0 < ns) (hcs : 0 < cs)
    (ers : rs = ls / (ps * ns)) (eds : ds = (-cs) * ls * (3 * rs ^ 2 - 2) / ns) :
    (-ps) * (2 * π * cs * (3 * rs ^ 3 - 2 * rs)) / (2 * π) = ds := by
  subst eds ers
  field_simp

/-- At the pitch √(3/2)·ls/ns, the line shift −cs·ls·(3rs² − 2)/ns, with rs evaluated at that pitch, is zero for any positive coma coefficient cs. -/
theorem line_shift_vanishes_at_null_pitch (ls ns cs : ℝ) (hls : 0 < ls) (hns : 0 < ns) (hcs : 0 < cs) :
    (-cs) * ls * (3 * (ls / (√(3 / 2) * ls / ns * ns)) ^ 2 - 2) / ns = 0 := by
  field_simp
  rw [Real.sq_sqrt (by positivity)]
  ring

end LineShiftOfAGratingImage
